import Mathlib

/-!
# Axial stiffness of two polarisable ions in a shell model

Two ions sit at fixed separation r. Each has a charged shell bound harmonically to its core; static forces cancel at zero shell displacement, and the shells couple as point dipoles. Displacements are along the line joining the ions.

ka and kb are the shell stiffnesses, each the core–shell spring constant plus the curvature of the repulsion from fixed neighbours. ss is the spring constant of the shell–shell repulsion.

For equal ions with ss = 0, shell charge Y and core–shell spring constant k, each shell is repelled by the other ion's core with energy B/s⁷ at distance s. With r_c³ = 2Y²/k, x is (r_c/r)³ and bt is 56B/(k r_c⁹). Then 1 − x + bt·x³ is the stiffness against equal displacements of both shells, divided by k.
-/

open Real

namespace AxialStiffnessOfTwoPolarisableIons

/-- With the shell–shell spring constant added to each stiffness, the square of the mean stiffness minus the product of the two stiffnesses equals a quarter of the squared difference between ka and kb. -/
theorem sq_mean_stiffness_sub_product_eq (ka kb ss : ℝ) (hka : 0 < ka) (hkb : 0 < kb) (hss : 0 < ss) :
    ((ka + kb) / 2 + ss) ^ 2 - (ka + ss) * (kb + ss) = (ka - kb) ^ 2 / 4 := by
  ring

/-- The derivative of the reduced axial stiffness 1 − x + bt·x³ with respect to x is zero at x = 1/√(3·bt). -/
theorem deriv_reduced_axial_stiffness_eq_zero (bt : ℝ) (hbt : 0 < bt) :
    deriv (fun x ↦ 1 - x + bt * x ^ 3) (1 / √(3 * bt)) = 0 := by
  have hder : HasDerivAt (fun x ↦ 1 - x + bt * x ^ 3) _ (1 / √(3 * bt)) :=
    ((hasDerivAt_id' _).const_sub 1).fun_add (((hasDerivAt_id' _).fun_pow 3).const_mul bt)
  rw [hder.deriv]
  grind

/-- At x = 1/√(3·bt), the reduced axial stiffness equals 1 − 2/(3√(3·bt)). -/
theorem reduced_axial_stiffness_at_stationary_point (bt : ℝ) (hbt : 0 < bt) :
    1 - 1 / √(3 * bt) + bt * (1 / √(3 * bt)) ^ 3 = 1 - 2 / (3 * √(3 * bt)) := by
  field_simp
  rw [Real.sq_sqrt (by positivity)]
  ring

end AxialStiffnessOfTwoPolarisableIons
